import Mathlib

/-!
# Oxygen capture against radical recombination in a metal-oxide resist

An exposed metal-oxide resist contains well-mixed radicals at initial density Ra, with no further source. Their density R falls by capture at fixed oxygen density (rate ka·R, one oxidised site each) and by pair recombination (loss rate kb·R², two radicals per event). Here ts is time, yy = kb·Ra/ka, Rt is the radical density at ts, wt its reciprocal, and Xinf the final density of oxidised sites; their closed forms are taken as given.

In the event-counting theorem, nn radicals occupy a closed volume hs; each is captured at rate ka, and each pair recombines at rate kb/hs.

In the oxygen-deficit theorems, hs is instead the film thickness, zs the depth below the top surface, Ds the oxygen diffusivity, and src a constant oxygen consumption rate per unit volume. The deficit vanishes at the top surface, and the substrate is impermeable.
-/

open Real

namespace OxygenCaptureAgainstRadicalRecombinationIn

/-- The reciprocal radical density wt = ((1 + yy)·exp(ka·ts) − yy)/Ra has time derivative ka·wt + kb. -/
theorem reciprocal_density_satisfies_linear_equation (ka kb Ra ts yy wt : ℝ) (hka : 0 < ka) (hkb : 0 < kb) (hRa : 0 < Ra) (hts : 0 < ts)
    (eyy : yy = kb * Ra / ka) (ewt : wt = ((1 + yy) * exp (ka * ts) - yy) / Ra) :
    deriv (fun ts ↦ ((1 + kb * Ra / ka) * exp (ka * ts) - kb * Ra / ka) / Ra) ts = ka * wt + kb := by
  subst ewt eyy
  have hder : HasDerivAt (fun ts ↦ ((1 + kb * Ra / ka) * exp (ka * ts) - kb * Ra / ka) / Ra) _ ts :=
    ((((hasDerivAt_id' _).const_mul ka).exp.const_mul (1 + kb * Ra / ka)).sub_const (kb * Ra / ka)).div_const Ra
  rw [hder.deriv]
  field_simp
  ring

/-- The radical density Rt = Ra·exp(−ka·ts)/(1 + yy·(1 − exp(−ka·ts))) has time derivative −ka·Rt − kb·Rt², the combined loss by capture and pairing. -/
theorem radical_density_satisfies_rate_equation (ka kb Ra ts yy Rt : ℝ) (hka : 0 < ka) (hkb : 0 < kb) (hRa : 0 < Ra) (hts : 0 < ts)
    (hne : 1 + yy * (1 - exp ((-ka) * ts)) ≠ 0)
    (hne1 : 1 + kb * Ra / ka * (1 - exp ((-ka) * ts)) ≠ 0) (eyy : yy = kb * Ra / ka)
    (eRt : Rt = Ra * exp ((-ka) * ts) / (1 + yy * (1 - exp ((-ka) * ts)))) :
    deriv (fun ts ↦ Ra * exp ((-ka) * ts) / (1 + kb * Ra / ka * (1 - exp ((-ka) * ts)))) ts = (-ka) * Rt - kb * Rt ^ 2 := by
  subst eRt eyy
  have hder : HasDerivAt (fun ts ↦ Ra * exp ((-ka) * ts) / (1 + kb * Ra / ka * (1 - exp ((-ka) * ts)))) _ ts :=
    (((hasDerivAt_id' _).const_mul (-ka)).exp.const_mul Ra).fun_div (((((hasDerivAt_id' _).const_mul (-ka)).exp.const_sub 1).const_mul (kb * Ra / ka)).const_add 1) hne1
  rw [hder.deriv]
  field_simp

/-- The closed form of the radical density equals Ra at time zero. -/
theorem radical_density_starts_at_initial_value (ka kb Ra : ℝ) (hka : 0 < ka) (hkb : 0 < kb) (hRa : 0 < Ra)
    (hne : 1 + kb * Ra / ka * (1 - exp ((-ka) * 0)) ≠ 0) :
    Ra * exp ((-ka) * 0) / (1 + kb * Ra / ka * (1 - exp ((-ka) * 0))) = Ra := by
  norm_num

/-- The density of oxidised sites, (Ra/yy)·ln(1 + yy·(1 − exp(−ka·ts))), has time derivative equal to the capture rate ka·Rt. -/
theorem oxidised_density_grows_at_capture_rate (ka kb Ra ts yy Rt : ℝ) (hka : 0 < ka) (hkb : 0 < kb) (hRa : 0 < Ra) (hts : 0 < ts)
    (hne : 1 + yy * (1 - exp ((-ka) * ts)) ≠ 0) (eyy : yy = kb * Ra / ka)
    (eRt : Rt = Ra * exp ((-ka) * ts) / (1 + yy * (1 - exp ((-ka) * ts)))) :
    deriv (fun ts ↦ Ra / (kb * Ra / ka) * log (1 + kb * Ra / ka * (1 - exp ((-ka) * ts)))) ts = ka * Rt := by
  subst eRt eyy
  have hder : HasDerivAt (fun ts ↦ Ra / (kb * Ra / ka) * log (1 + kb * Ra / ka * (1 - exp ((-ka) * ts)))) _ ts :=
    ((((((hasDerivAt_id' _).const_mul (-ka)).exp.const_sub 1).const_mul (kb * Ra / ka)).const_add 1).log (by positivity)).const_mul (Ra / (kb * Ra / ka))
  rw [hder.deriv]
  field_simp

/-- With the final oxidised density Xinf = (ka/kb)·ln(1 + kb·Ra/ka), the oxidised fraction Xinf/Ra equals ln(1 + yy)/yy. -/
theorem oxidised_fraction_eq_log_one_add_y_div_y (ka kb Ra Xinf yy : ℝ) (hka : 0 < ka) (hkb : 0 < kb) (hRa : 0 < Ra)
    (eXinf : Xinf = ka / kb * log (1 + kb * Ra / ka)) (eyy : yy = kb * Ra / ka) :
    Xinf / Ra = log (1 + yy) / yy := by
  subst eyy eXinf
  field_simp

/-- For nn radicals in the volume hs, the capture rate divided by the total rate of capture and pairing events equals b/(b + nn − 1), where b = 2·ka·hs/kb. -/
theorem capture_share_of_total_event_rate (ka kb hs nn : ℝ) (hka : 0 < ka) (hkb : 0 < kb) (hhs : 0 < hs) (hnn : 0 < nn)
    (hne : ka * nn + kb / hs * nn * (nn - 1) / 2 ≠ 0) (hne1 : 2 * ka * hs / kb + nn - 1 ≠ 0) :
    ka * nn / (ka * nn + kb / hs * nn * (nn - 1) / 2) = 2 * ka * hs / kb / (2 * ka * hs / kb + nn - 1) := by
  field_simp
  ring

/-- The logarithmic sensitivity of the final oxidised density to the initial radical density, (Ra/Xinf)·∂Xinf/∂Ra, equals yy/((1 + yy)·ln(1 + yy)). -/
theorem log_sensitivity_of_final_oxidised_density_to_initial_density (ka kb Ra Xinf yy : ℝ) (hka : 0 < ka) (hkb : 0 < kb) (hRa : 0 < Ra) (hne : Xinf ≠ 0)
    (hne1 : (1 + yy) * log (1 + yy) ≠ 0) (eXinf : Xinf = ka / kb * log (1 + kb * Ra / ka))
    (eyy : yy = kb * Ra / ka) :
    Ra * deriv (fun Ra ↦ ka / kb * log (1 + kb * Ra / ka)) Ra / Xinf = yy / ((1 + yy) * log (1 + yy)) := by
  subst eyy eXinf
  have hder : HasDerivAt (fun Ra ↦ ka / kb * log (1 + kb * Ra / ka)) _ Ra :=
    (((((hasDerivAt_id' _).const_mul kb).div_const ka).const_add 1).log (by positivity)).const_mul (ka / kb)
  rw [hder.deriv]
  field_simp

/-- The steady oxygen-deficit profile (src/Ds)·(hs·zs − zs²/2) has zero derivative with respect to depth at the substrate, zs = hs. -/
theorem steady_oxygen_deficit_has_zero_slope_at_substrate (Ds hs src : ℝ) (hDs : 0 < Ds) (hhs : 0 < hs) (hsrc : 0 < src) :
    deriv (fun zs ↦ src / Ds * (hs * zs - zs ^ 2 / 2)) hs = 0 := by
  have hder : HasDerivAt (fun zs ↦ src / Ds * (hs * zs - zs ^ 2 / 2)) _ hs :=
    (((hasDerivAt_id' _).const_mul hs).fun_sub (((hasDerivAt_id' _).fun_pow 2).div_const 2)).const_mul (src / Ds)
  rw [hder.deriv]
  ring

/-- At the substrate, zs = hs, the steady oxygen-deficit profile equals src·hs²/(2·Ds). -/
theorem steady_oxygen_deficit_value_at_substrate (Ds hs src : ℝ) (hDs : 0 < Ds) (hhs : 0 < hs) (hsrc : 0 < src) :
    src / Ds * (hs * hs - hs ^ 2 / 2) = src * hs ^ 2 / (2 * Ds) := by
  ring

/-- The derivative of the final oxidised density (ka/kb)·ln(1 + kb·Ra/ka) with respect to Ra equals ka/(ka + kb·Ra), the share of radical loss due to capture at density Ra. -/
theorem derivative_of_final_oxidised_density_eq_captured_share (ka kb Ra : ℝ) (hka : 0 < ka) (hkb : 0 < kb) (hRa : 0 < Ra) :
    deriv (fun Ra ↦ ka / kb * log (1 + kb * Ra / ka)) Ra = ka / (ka + kb * Ra) := by
  have hder : HasDerivAt (fun Ra ↦ ka / kb * log (1 + kb * Ra / ka)) _ Ra :=
    (((((hasDerivAt_id' _).const_mul kb).div_const ka).const_add 1).log (by positivity)).const_mul (ka / kb)
  rw [hder.deriv]
  field_simp

end OxygenCaptureAgainstRadicalRecombinationIn
